import Mathlib

/-!
# Node shift of a perturbed bound state: identities for the v = 1 level of a cubic anharmonic oscillator

A bound state with one node, perturbed with strength λ, is written ψ = (x−a)exp(−G), with node position a = a₀+λa₁+λ²a₂+… and dG/dx = g₀+λ·g1+λ²·g2+….

In the pole theorem, s is λ, y is x−a₀, and u1, u2 are a₁, a₂.

The other theorems concern the v = 1 vibration in the potential x²/2−λx³+2λ⁴x⁶, in oscillator units (κ = 2m/ħ² = 2). Here x is the bond extension, s = λx, a₀ = 0, a₁ = 2 and a₂ = 0. The unperturbed density is ψ₀² = x²w, with weight w = Csq·exp(−x²) and squared normalisation constant Csq = 2/√π. The second-order energy coefficient is E₂ = −½∫wK dx, where K = x²g1²−2a₁g1−2a₁². Fx and Jx are the integrals from −∞ to x of −x³ψ₀² and wK+2E₂ψ₀², respectively. The closed forms of Fx, Jx, g1 and g2 are taken as hypotheses.
-/

open Real

namespace NodeShiftOfAPerturbedBound

/-- For y > 0, the derivative of the pole term 1/(y − s·u1 − s²·u2) with respect to the perturbation strength s, at s = 0, is the double pole u1/y². -/
theorem moving_pole_first_order_coefficient (u1 u2 y : ℝ) (hy : 0 < y) (hne : y - 0 * u1 - 0 ^ 2 * u2 ≠ 0) :
    deriv (fun s ↦ 1 / (y - s * u1 - s ^ 2 * u2)) 0 = u1 / y ^ 2 := by
  have hder : HasDerivAt (fun s ↦ 1 / (y - s * u1 - s ^ 2 * u2)) _ 0 :=
    (hasDerivAt_const _ 1).fun_div ((((hasDerivAt_id' _).mul_const u1).const_sub y).fun_sub (((hasDerivAt_id' _).fun_pow 2).mul_const u2)) (by positivity)
  rw [hder.deriv]
  ring

/-- The factor 1/2 − s + 2s⁴ that multiplies x² in the potential, with s = λx, equals 1/8 plus the nonnegative term (s − 1/2)²(2(s + 1/2)² + 1). -/
theorem potential_bracket_eq_one_eighth_plus_nonnegative_term (s : ℝ) :
    1 / 2 - s + 2 * s ^ 4 = 1 / 8 + (s - 1 / 2) ^ 2 * (2 * (s + 1 / 2) ^ 2 + 1) := by
  ring

/-- With Fx = w(x⁴ + 2x² + 2)/2 and g1 = −(x² + 2), the integrated first-order equation a₁w − κ·Fx = g1·x²·w holds for a₁ = 2 and κ = 2. -/
theorem g1_satisfies_integrated_first_order_equation (x Csq w Fx g1 : ℝ) (eCsq : Csq = 2 / √π) (ew : w = Csq * exp (-x ^ 2))
    (eFx : Fx = w * (x ^ 4 + 2 * x ^ 2 + 2) / 2) (eg1 : g1 = -(x ^ 2 + 2)) :
    2 * w - 2 * Fx = g1 * x ^ 2 * w := by
  subst eg1 eFx ew eCsq
  ring

/-- For g1 = −(x² + 2), the function K = x²g1² − 4g1 − 8 in the second-order energy integral equals x⁶ + 4x⁴ + 8x². -/
theorem second_order_energy_kernel_polynomial_form (x g1 : ℝ) (eg1 : g1 = -(x ^ 2 + 2)) :
    x ^ 2 * g1 ^ 2 - 4 * g1 - 8 = x ^ 6 + 4 * x ^ 4 + 8 * x ^ 2 := by
  subst eg1
  ring

/-- With Jx = −w(x⁵/2 + 13x³/4) and g2 = −x³/2 − 13x/4, one has Jx = g2·x²·w, which is the integrated second-order equation with node-shift coefficient a₂ = 0. -/
theorem g2_satisfies_integrated_second_order_equation (x Csq w Jx g2 : ℝ) (eCsq : Csq = 2 / √π) (ew : w = Csq * exp (-x ^ 2))
    (eJx : Jx = (-w) * (x ^ 5 / 2 + 13 * x ^ 3 / 4)) (eg2 : g2 = (-x ^ 3) / 2 - 13 * x / 4) :
    Jx = g2 * x ^ 2 * w := by
  subst eg2 eJx ew eCsq
  ring

end NodeShiftOfAPerturbedBound
